import Mathlib

/-!
# Self-trapping barrier of an exciton in an oxide

An exciton with frozen internal state moves in a wide-gap oxide, modelled as an unbounded, elastically isotropic continuum at rest. It couples to the local dilation (relative volume change) through a deformation potential, and it can lower its energy by deforming the oxide around itself. Here cc is the deformation potential, taken as positive, kk the longitudinal elastic modulus, and nn the square of the exciton's normalised centre-of-mass wave function at a given point.

Between the extended and the self-trapped exciton lies an energy barrier of height w, counted from the band bottom of the undeformed oxide. The barrier state is taken to have kinetic energy 3w and an energy gain from relaxation of 2w. Compressing its wave function in all directions by a factor x, at fixed norm, multiplies the first by x² and the second by x³.
-/

open Real

namespace SelfTrappingBarrierOfAnExciton

/-- At the dilation −cc·nn/kk, the coupling energy and the elastic energy per volume add up to −cc²·nn²/(2·kk). -/
theorem coupling_plus_elastic_energy_density_of_relaxed_oxide (cc kk nn : ℝ) (hcc : 0 < cc) (hkk : 0 < kk) (hnn : 0 < nn) :
    cc * ((-cc) * nn / kk) * nn + kk * ((-cc) * nn / kk) ^ 2 / 2 = (-cc ^ 2) * nn ^ 2 / (2 * kk) := by
  field_simp
  ring

/-- The energy 3w·x² − 2w·x³ of the compressed barrier state has zero derivative with respect to the compression factor x at x = 1, where the state is uncompressed. -/
theorem barrier_state_energy_stationary_under_compression (w : ℝ) (hw : 0 < w) :
    deriv (fun x ↦ x ^ 2 * 3 * w - x ^ 3 * 2 * w) 1 = 0 := by
  have hder : HasDerivAt (fun x ↦ x ^ 2 * 3 * w - x ^ 3 * 2 * w) _ 1 :=
    ((((hasDerivAt_id' _).fun_pow 2).mul_const 3).mul_const w).fun_sub ((((hasDerivAt_id' _).fun_pow 3).mul_const 2).mul_const w)
  rw [hder.deriv]
  ring

end SelfTrappingBarrierOfAnExciton
